import Mathlib

/-!
# Light shift of an atom: the driving field and a frequency weight in the velocity gauge

An atom is driven by a classical, linearly polarised light wave, taken as uniform over the atom and with zero scalar potential. In the theorems, t is the time, w is the angular frequency of the light, and Ef is the peak amplitude of its electric field. The vector potential along the polarisation is A(t) = −(Ef/w) sin(w t), and the electric field is −dA/dt.

In the velocity gauge, a transition of angular frequency ν contributes to the p·A part of the second-order ground-state shift in proportion to its oscillator strength times the weight ν²/(ν² − w²). For the high-frequency limit, the sum over transitions is split into the window w/2 ≤ ν ≤ 3w/2 and the rest. The expression 3w/2 in the second theorem is the transition frequency at the upper edge of this window.
-/

open Real

namespace LightShiftOfAnAtomThe

/-- For positive t, Ef and w, minus the time derivative of the vector potential −(Ef/w) sin(w t) equals the electric field Ef cos(w t). -/
theorem electric_field_from_vector_potential (t Ef w : ℝ) (ht : 0 < t) (hEf : 0 < Ef) (hw : 0 < w) :
    -deriv (fun t ↦ (-(Ef / w)) * sin (w * t)) t = Ef * cos (w * t) := by
  have hder : HasDerivAt (fun t ↦ (-(Ef / w)) * sin (w * t)) _ t :=
    ((hasDerivAt_id' _).const_mul w).sin.const_mul (-(Ef / w))
  rw [hder.deriv]
  field_simp

/-- For a positive light frequency w, the weight ν²/(ν² − w²) equals 9/5 at the transition frequency ν = 3w/2. -/
theorem weight_at_upper_window_edge_eq_nine_fifths (w : ℝ) (hw : 0 < w) (hne : (3 * w / 2) ^ 2 - w ^ 2 ≠ 0) :
    (3 * w / 2) ^ 2 / ((3 * w / 2) ^ 2 - w ^ 2) = 9 / 5 := by
  field_simp
  ring

end LightShiftOfAnAtomThe
